import Mathlib

/-!
# Layer-doubling decimation for the surface Green's function of a semi-infinite chain

An electrode is modelled as a semi-infinite chain with on-site energy ε, hopping ts, layer spacing ds and band ε+2·ts·cos(k·ds), where k is the wave number. At energy z, a López Sancho decimation step sends the coupling α to α²/w, the bulk term w=z−εₙ to w−2α²/w, and the surface term wˢ=z−εₙˢ to wˢ−α²/w. Here εₙ and εₙˢ are the renormalised bulk and surface on-site energies after n steps.

y is the Bloch factor, with z−ε=ts·(y+1/y), and x stands for y^N with N=2ⁿ, so each step squares x. With sS=ts·(1/y−y), the hypotheses give closed forms alS, wS and wsS for α, w and wˢ. u and b are arbitrary positive values of w and α. Physically z and y are complex; in the theorems all variables are real, with x and y positive.
-/

open Real

namespace LayerDoublingDecimationForTheSurface

/-- The derivative of the band energy term 2·ts·cos(k·ds) with respect to the wave number k is −2·ts·ds·sin(k·ds). -/
theorem band_dispersion_derivative (ts k ds : ℝ) (hts : 0 < ts) (hk : 0 < k) (hds : 0 < ds) :
    deriv (fun k ↦ 2 * ts * cos (k * ds)) k = (-2) * ts * ds * sin (k * ds) := by
  have hder : HasDerivAt (fun k ↦ 2 * ts * cos (k * ds)) _ k :=
    ((hasDerivAt_id' _).mul_const ds).cos.const_mul (2 * ts)
  rw [hder.deriv]
  ring

/-- One decimation step sends the ratio r = u/b of the bulk term to the coupling to r² − 2. -/
theorem step_maps_ratio_to_square_minus_two (u b : ℝ) (hu : 0 < u) (hb : 0 < b) :
    (u - 2 * b ^ 2 / u) / (b ^ 2 / u) = (u / b) ^ 2 - 2 := by
  field_simp

/-- One decimation step leaves u² − 4b², the squared bulk term minus four times the squared coupling, unchanged. -/
theorem step_preserves_bulk_sq_sub_four_coupling_sq (u b : ℝ) (hu : 0 < u) (hb : 0 < b) :
    (u - 2 * b ^ 2 / u) ^ 2 - 4 * (b ^ 2 / u) ^ 2 = u ^ 2 - 4 * b ^ 2 := by
  field_simp
  ring

/-- At x = y, that is before any step, the closed form of the coupling equals the hopping ts. -/
theorem closed_form_coupling_starts_at_hopping (y ts : ℝ) (hy : 0 < y) (hts : 0 < ts) (hne : 1 - y ^ 2 ≠ 0) :
    ts * (1 / y - y) * y / (1 - y ^ 2) = ts := by
  field_simp

/-- One decimation step takes the closed-form coupling sS·x/(1 − x²) to the same expression with x replaced by x². -/
theorem coupling_step_squares_x (x y ts sS alS wS : ℝ) (hx : 0 < x) (hy : 0 < y) (hts : 0 < ts) (hne : 1 - x ^ 2 ≠ 0)
    (hne1 : wS ≠ 0) (hne2 : 1 - x ^ 4 ≠ 0) (esS : sS = ts * (1 / y - y))
    (ealS : alS = sS * x / (1 - x ^ 2)) (ewS : wS = alS * (x + 1 / x)) :
    alS ^ 2 / wS = sS * x ^ 2 / (1 - x ^ 4) := by
  subst ewS ealS esS
  field_simp
  ring

/-- One decimation step takes the closed-form bulk term sS·x/(1 − x²)·(x + 1/x) to the same expression with x replaced by x². -/
theorem bulk_term_step_squares_x (x y ts sS alS wS : ℝ) (hx : 0 < x) (hy : 0 < y) (hts : 0 < ts) (hne : 1 - x ^ 2 ≠ 0)
    (hne1 : wS ≠ 0) (hne2 : 1 - x ^ 4 ≠ 0) (esS : sS = ts * (1 / y - y))
    (ealS : alS = sS * x / (1 - x ^ 2)) (ewS : wS = alS * (x + 1 / x)) :
    wS - 2 * alS ^ 2 / wS = sS * x ^ 2 / (1 - x ^ 4) * (x ^ 2 + 1 / x ^ 2) := by
  subst ewS ealS esS
  field_simp
  ring

/-- The closed-form surface term is the average of the initial bulk term ts·(y + 1/y) and the closed-form renormalised bulk term. -/
theorem surface_term_is_mean_of_initial_and_current_bulk_terms (x y ts sS alS wS wsS : ℝ) (hx : 0 < x) (hy : 0 < y) (hts : 0 < ts) (hne : 1 - x ^ 2 ≠ 0)
    (esS : sS = ts * (1 / y - y)) (ealS : alS = sS * x / (1 - x ^ 2))
    (ewS : wS = alS * (x + 1 / x)) (ewsS : wsS = ts / y * (1 - y ^ 2 * x ^ 2) / (1 - x ^ 2)) :
    (ts * (y + 1 / y) + wS) / 2 = wsS := by
  subst ewsS ewS ealS esS
  field_simp
  ring

/-- One decimation step takes the closed-form surface term (ts/y)·(1 − y²x²)/(1 − x²) to the same expression with x replaced by x². -/
theorem surface_term_step_squares_x (x y ts sS alS wS wsS : ℝ) (hx : 0 < x) (hy : 0 < y) (hts : 0 < ts) (hne : 1 - x ^ 2 ≠ 0)
    (hne1 : wS ≠ 0) (hne2 : 1 - x ^ 4 ≠ 0) (esS : sS = ts * (1 / y - y))
    (ealS : alS = sS * x / (1 - x ^ 2)) (ewS : wS = alS * (x + 1 / x))
    (ewsS : wsS = ts / y * (1 - y ^ 2 * x ^ 2) / (1 - x ^ 2)) :
    wsS - alS ^ 2 / wS = ts / y * (1 - y ^ 2 * x ^ 4) / (1 - x ^ 4) := by
  subst ewsS ewS ealS esS
  field_simp
  ring

/-- The relative error of the slab's surface Green's function 1/wsS with respect to the semi-infinite value y/ts is −(1 − y²)·x²/(1 − y²x²). -/
theorem surface_green_function_relative_error (x y ts wsS : ℝ) (hx : 0 < x) (hy : 0 < y) (hts : 0 < ts) (hne : 1 - x ^ 2 ≠ 0)
    (hne1 : wsS ≠ 0) (hne2 : 1 - y ^ 2 * x ^ 2 ≠ 0)
    (ewsS : wsS = ts / y * (1 - y ^ 2 * x ^ 2) / (1 - x ^ 2)) :
    1 / wsS / (y / ts) - 1 = (-(1 - y ^ 2)) * x ^ 2 / (1 - y ^ 2 * x ^ 2) := by
  subst ewsS
  field_simp
  ring

end LayerDoublingDecimationForTheSurface
